import Mathlib

/-!
# Relaxation oscillator with an insulator–metal switching element

A supply feeds a node through a load resistor. From the node to ground lie a capacitor and, in parallel, an element that turns metallic when the node voltage rises to wh and insulating when it falls to wl. Resistances, capacitance and thresholds are constant, and switching is instantaneous.

For one leg between switchings, vs is the supply voltage, rl the load resistance, cc the capacitance and r the element's resistance in its present state. The node voltage is v0 at the start of the leg and vt after time t; vj is the voltage it tends to, and tau the time constant.

For the full cycle, u is the supply voltage, and ga and gb are the divider ratios r/(r + rl) in the insulating and metallic states. The circuit oscillates if ga·u > wh and gb·u < wl.
-/

open Real

namespace RelaxationOscillatorWithAnInsulatorMetal

/-- A node voltage that relaxes exponentially from v0 towards vj with time constant tau satisfies the current balance at the node: the capacitor's charging current equals the load current minus the current through the element. -/
theorem exponential_node_voltage_satisfies_current_balance (t cc rl r vs v0 tau vj vt : ℝ) (ht : 0 < t) (hcc : 0 < cc) (hrl : 0 < rl) (hr : 0 < r)
    (hvs : 0 < vs) (hv0 : 0 < v0) (etau : tau = cc * rl * r / (rl + r))
    (evj : vj = vs * r / (r + rl)) (evt : vt = vj + (v0 - vj) * exp ((-t) / tau)) :
    cc * deriv (fun t ↦ vs * r / (r + rl) + (v0 - vs * r / (r + rl)) * exp ((-t) / (cc * rl * r / (rl + r)))) t = (vs - vt) / rl - vt / r := by
  subst evt evj etau
  have hder : HasDerivAt (fun t ↦ vs * r / (r + rl) + (v0 - vs * r / (r + rl)) * exp ((-t) / (cc * rl * r / (rl + r)))) _ t :=
    (((hasDerivAt_id' _).fun_neg.div_const (cc * rl * r / (rl + r))).exp.const_mul (v0 - vs * r / (r + rl))).const_add (vs * r / (r + rl))
  rw [hder.deriv]
  field_simp
  ring

/-- The numerator that gives the sign of the derivative of the oscillation period with respect to the supply voltage u factors into the difference of the two divider ratios and an expression linear in u. -/
theorem period_supply_derivative_numerator_factors (ga gb u wl wh : ℝ) (hga : 0 < ga) (hgb : 0 < gb) (hu : 0 < u) (hwl : 0 < wl)
    (hwh : 0 < wh) :
    gb ^ 2 * (ga * u - wl) * (ga * u - wh) - ga ^ 2 * (wh - gb * u) * (wl - gb * u) = (ga - gb) * (ga * gb * u * (wh + wl) - wh * wl * (ga + gb)) := by
  ring

end RelaxationOscillatorWithAnInsulatorMetal
